import Mathlib

/-!
# Local-field correction to the absorbance of a resist film

Light of wavelength λ strikes an isotropic resist film of thickness T at normal incidence; reflection is neglected. Atoms are point dipoles with scattering factors f₁ − if₂, driven by the mean field E_d = E + P/(3ε₀), with E the macroscopic field and P the polarization.

The symbols d and b are δ₀ = rₑλ²NΣf₁/(2π) and β₀ = rₑλ²NΣf₂/(2π), where rₑ is the classical electron radius, N the number density of repeat units, and the sums cover one unit's atoms. Then |E_d/E|² = 1/((1 + 2d/3)² + (2b/3)²).

The independent-atom absorption coefficient is α₀ = 4πb/λ, and x = α₀T. Including the driving field and the intensity–field relation in the film gives α = α₀(1 − d/3) to first order, taken as given here. The dimensionless variable s scales the interaction corrections at fixed x, so derivatives with respect to s at s = 0 give first-order changes.
-/

open Real

namespace LocalFieldCorrectionToTheAbsorbance

/-- For positive d and b, each scaled by s, the driving-field factor |E_d/E|² has derivative −4d/3 with respect to s at s = 0. Its first-order change is thus −4δ₀/3, independent of β₀. -/
theorem driving_field_factor_first_order_change (d b : ℝ) (hd : 0 < d) (hb : 0 < b)
    (hne : (1 + 2 * 0 * d / 3) ^ 2 + (2 * 0 * b / 3) ^ 2 ≠ 0) :
    deriv (fun s ↦ 1 / ((1 + 2 * s * d / 3) ^ 2 + (2 * s * b / 3) ^ 2)) 0 = (-4) * d / 3 := by
  have hder : HasDerivAt (fun s ↦ 1 / ((1 + 2 * s * d / 3) ^ 2 + (2 * s * b / 3) ^ 2)) _ 0 :=
    (hasDerivAt_const _ 1).fun_div (((((((hasDerivAt_id' _).const_mul 2).mul_const d).div_const 3).const_add 1).fun_pow 2).fun_add (((((hasDerivAt_id' _).const_mul 2).mul_const b).div_const 3).fun_pow 2)) (by positivity)
  rw [hder.deriv]
  ring

/-- For positive d and x, the absorbed fraction 1 − exp(−x(1 − s·d/3)) has derivative −d·x·exp(−x)/3 with respect to s at s = 0. This is its change to first order in δ₀ at fixed x = α₀T. -/
theorem absorbed_fraction_first_order_change (d x : ℝ) (hd : 0 < d) (hx : 0 < x) :
    deriv (fun s ↦ 1 - exp ((-x) * (1 - s * d / 3))) 0 = (-d) * x * exp (-x) / 3 := by
  have hder : HasDerivAt (fun s ↦ 1 - exp ((-x) * (1 - s * d / 3))) _ 0 :=
    (((((hasDerivAt_id' _).mul_const d).div_const 3).const_sub 1).const_mul (-x)).exp.const_sub 1
  rw [hder.deriv]
  ring

end LocalFieldCorrectionToTheAbsorbance
